import Mathlib

/-!
# Walls and rim of a lens-shaped cavity bounded by confocal paraboloids

A quantum particle is confined by hard walls to a lens-shaped cavity. In cylindrical coordinates, with ρ the distance from the axis and z the height, the cavity is −bw + ρ²/(4·bw) ≤ z ≤ aw − ρ²/(4·aw). Its walls are paraboloids with a common focus at the origin; aw > 0 is the focal length of the upper wall and bw > 0 that of the lower wall. To separate the Schrödinger equation one uses the parabolic coordinates xi and eta, defined by ρ = xi·eta and z = (xi² − eta²)/2. The theorems are algebraic identities for this geometry: they give the height of each wall at the rim radius ρ = 2√(aw·bw), and show that points with xi = √(2·aw) or eta = √(2·bw) lie on the upper or lower paraboloid, respectively.
-/

open Real

namespace WallsAndRimOfALens

/-- At the rim radius ρ = 2√(aw·bw), the upper wall z = aw − ρ²/(4·aw) has height aw − bw. -/
theorem upper_wall_height_at_rim (aw bw : ℝ) (haw : 0 < aw) (hbw : 0 < bw) :
    aw - (2 * √(aw * bw)) ^ 2 / (4 * aw) = aw - bw := by
  field_simp
  rw [Real.sq_sqrt (by positivity)]
  ring

/-- At the rim radius ρ = 2√(aw·bw), the lower wall z = −bw + ρ²/(4·bw) has height aw − bw. -/
theorem lower_wall_height_at_rim (aw bw : ℝ) (haw : 0 < aw) (hbw : 0 < bw) :
    (-bw) + (2 * √(aw * bw)) ^ 2 / (4 * bw) = aw - bw := by
  field_simp
  rw [Real.sq_sqrt (by positivity)]
  ring

/-- A point with parabolic coordinates xi = √(2·aw) and eta > 0 lies on the paraboloid of the upper wall, z = aw − ρ²/(4·aw). -/
theorem constant_xi_lies_on_upper_paraboloid (eta aw : ℝ) (heta : 0 < eta) (haw : 0 < aw) :
    ((√(2 * aw)) ^ 2 - eta ^ 2) / 2 = aw - (√(2 * aw) * eta) ^ 2 / (4 * aw) := by
  field_simp
  rw [Real.sq_sqrt (by positivity)]
  ring

/-- A point with parabolic coordinates eta = √(2·bw) and xi > 0 lies on the paraboloid of the lower wall, z = −bw + ρ²/(4·bw). -/
theorem constant_eta_lies_on_lower_paraboloid (xi bw : ℝ) (hxi : 0 < xi) (hbw : 0 < bw) :
    (xi ^ 2 - (√(2 * bw)) ^ 2) / 2 = (-bw) + (√(2 * bw) * xi) ^ 2 / (4 * bw) := by
  field_simp
  rw [Real.sq_sqrt (by positivity)]
  ring

end WallsAndRimOfALens
